import Mathlib

/-!
# Depth removed from a release layer by one laser pulse

A laser pulse enters a homogeneous release layer, treated as a half-space. The light travels one way without scattering, absorbed energy stays in place, and material is removed where the absorbed energy per unit volume exceeds the threshold uth. Here x is the depth, f the fluence entering the surface, a the absorption coefficient for energy, and w an absorbed energy density as a fraction of its surface value. All are positive, and log is the natural logarithm.

The threshold fluence is uth/a. Above it, material that keeps absorbing throughout the pulse is removed to the depth log(a·f/uth)/a. If material instead turns transparent and counts as removed on reaching uth, the removal front lies at the depth ξ = (f/(uth/a) − 1)/a. The theorems are calculus and algebra steps in deriving and comparing these laws.
-/

open Real

namespace DepthRemovedFromAReleaseLayer

/-- The fluence profile f·exp(−a·x) satisfies Beer's law in local form: its derivative with respect to the depth x is −a times the profile itself. -/
theorem exponential_fluence_satisfies_beer_law (x a f : ℝ) (hx : 0 < x) (ha : 0 < a) (hf : 0 < f) :
    deriv (fun x ↦ f * exp ((-a) * x)) x = (-a) * f * exp ((-a) * x) := by
  have hder : HasDerivAt (fun x ↦ f * exp ((-a) * x)) _ x :=
    ((hasDerivAt_id' _).const_mul (-a)).exp.const_mul f
  rw [hder.deriv]
  ring

/-- The function w − w·log w has the derivative −log w with respect to w. This is the integrand when the absorbed energy is counted by levels w of relative energy density. -/
theorem antiderivative_of_neg_log_energy_level (w : ℝ) (hw : 0 < w) :
    deriv (fun w ↦ w - w * log w) w = -log w := by
  have hder : HasDerivAt (fun w ↦ w - w * log w) _ w :=
    (hasDerivAt_id' _).fun_sub ((hasDerivAt_id' _).fun_mul ((hasDerivAt_id' _).log (by positivity)))
  rw [hder.deriv]
  field_simp
  ring

/-- The expression (√(1 + 24w) − 1)/4 equals 6w/(√(1 + 24w) + 1). For a pulse of two equal-fluence parts, one with twice the absorption coefficient of the other, it is the expression for the transmission of the more weakly absorbed part to the depth where the deposit has fallen to the fraction w. -/
theorem two_component_root_rationalized (w : ℝ) (hw : 0 < w) :
    (√(1 + 24 * w) - 1) / 4 = 6 * w / (√(1 + 24 * w) + 1) := by
  grind

/-- For material that turns transparent, the energy density ahead of the front, uth·exp(−a·(x − ξ)) with ξ = (f/(uth/a) − 1)/a, has the derivative a·exp(−a·(x − ξ)) with respect to the fluence f. -/
theorem fluence_derivative_of_deposit_ahead_of_transparent_front (x a f uth : ℝ) (hx : 0 < x) (ha : 0 < a) (hf : 0 < f) (huth : 0 < uth) :
    deriv (fun f ↦ uth * exp ((-a) * (x - (f / (uth / a) - 1) / a))) f = a * exp ((-a) * (x - (f / (uth / a) - 1) / a)) := by
  have hder : HasDerivAt (fun f ↦ uth * exp ((-a) * (x - (f / (uth / a) - 1) / a))) _ f :=
    ((((((hasDerivAt_id' _).div_const (uth / a)).sub_const 1).div_const a).const_sub x).const_mul (-a)).exp.const_mul uth
  rw [hder.deriv]
  field_simp

/-- For material that keeps absorbing, the depth log(a·f/uth)/a has the slope 1/uth with respect to the fluence f at the threshold fluence uth/a. -/
theorem logarithmic_depth_slope_at_threshold (a uth : ℝ) (ha : 0 < a) (huth : 0 < uth) :
    deriv (fun f ↦ log (a * f / uth) / a) (uth / a) = 1 / uth := by
  have hder : HasDerivAt (fun f ↦ log (a * f / uth) / a) _ (uth / a) :=
    ((((hasDerivAt_id' _).const_mul a).div_const uth).log (by positivity)).div_const a
  rw [hder.deriv]
  field_simp

/-- For material that turns transparent, the expression (f/(uth/a) − 1)/a for the depth of the front has the constant slope 1/uth with respect to the fluence f. -/
theorem transparent_front_depth_has_constant_slope (a f uth : ℝ) (ha : 0 < a) (hf : 0 < f) (huth : 0 < uth) :
    deriv (fun f ↦ (f / (uth / a) - 1) / a) f = 1 / uth := by
  have hder : HasDerivAt (fun f ↦ (f / (uth / a) - 1) / a) _ f :=
    (((hasDerivAt_id' _).div_const (uth / a)).sub_const 1).div_const a
  rw [hder.deriv]
  field_simp

end DepthRemovedFromAReleaseLayer
